import Mathlib

/-!
# Cylinder diameter in a resist hole with a PMMA sidewall layer

A straight circular resist hole of diameter D is filled with the block copolymer PS-b-PMMA, in which PMMA has the volume fraction f. The blocks are incompressible and separated by sharp interfaces. PMMA forms a cylinder of diameter d through the full depth and a pure layer of uniform thickness w on the sidewall; PS fills the space between them. The PMMA balance gives d² = f D² − 4w(D − w).

The ratio of layer thickness to hole diameter is u = w/D. At fixed f and w, a small relative error in D is passed on to d multiplied by the factor (D/d) ∂d/∂D = (f − 2u)/(f − 4u + 4u²).
-/

open Real

namespace CylinderDiameterInAResistHole

/-- With d² taken from the PMMA balance, the squared inner diameter of the sidewall layer minus d² equals (1 − f) D², the PS fraction of the squared hole diameter. -/
theorem ps_ring_balance_from_pmma_balance (D f w : ℝ) (hD : 0 < D) (hf : 0 < f) (hw : 0 < w) :
    (D - 2 * w) ^ 2 - (f * D ^ 2 - 4 * w * (D - w)) = (1 - f) * D ^ 2 := by
  ring

/-- The derivative of the relative error factor with respect to u, taken at u = 0 (no layer), is 2/f. -/
theorem deriv_relative_error_factor_at_zero_layer (f : ℝ) (hf : 0 < f) (hne : f - 4 * 0 + 4 * 0 ^ 2 ≠ 0) :
    deriv (fun u ↦ (f - 2 * u) / (f - 4 * u + 4 * u ^ 2)) 0 = 2 / f := by
  have hder : HasDerivAt (fun u ↦ (f - 2 * u) / (f - 4 * u + 4 * u ^ 2)) _ 0 :=
    (((hasDerivAt_id' _).const_mul 2).const_sub f).fun_div ((((hasDerivAt_id' _).const_mul 4).const_sub f).fun_add (((hasDerivAt_id' _).fun_pow 2).const_mul 4)) (by positivity)
  rw [hder.deriv]
  field_simp
  ring

end CylinderDiameterInAResistHole
